import Mathlib

/-!
# Effective volume of a strip with one flaw in four-point bending

A homogeneous, linearly elastic, slender rectangular strip is bent by two equal, centred line loads. It contains one point flaw, placed with uniform probability in its volume. The flaw strength S is independent of position, with P(S ≤ s) = (s/s_c)^q for 0 ≤ s ≤ s_c, and the strip breaks if the local axial tension reaches S. The peak stress is at most s_c.

The symbol q is the exponent of this strength distribution, and r is the distance between the loads divided by the distance between the supports. The effective volume is the volume that, under uniform tension equal to the peak stress, would give the same breaking probability.
-/

open Real

namespace EffectiveVolumeOfAStripWith

/-- The mean over the support span of the q-th power of the bending moment relative to its maximum is the sum of r from between the loads and (1 − r)/(q + 1) from outside them. This sum equals (1 + q r)/(q + 1). -/
theorem mean_moment_power_eq (q r : ℝ) (hq : 0 < q) (hr : 0 < r) :
    r + (1 - r) / (q + 1) = (1 + q * r) / (q + 1) := by
  field_simp
  ring

/-- The expression for the ratio of effective volume to strip volume obtained by sorting the volume by stress equals (1 + q r)/(2 (q + 1)²). -/
theorem effective_volume_fraction_from_stress_sorting (q r : ℝ) (hq : 0 < q) (hr : 0 < r) :
    (1 / (q + 1) - (1 - r) * q / (q + 1) ^ 2) / 2 = (1 + q * r) / (2 * (q + 1) ^ 2) := by
  field_simp
  ring

end EffectiveVolumeOfAStripWith
